import Mathlib

/-!
# Nuclear recoil and the reduced mass of a bound electron

An electron of mass m is bound to a spinless point nucleus of mass M and charge number Z, in units ħ = c = 1. Here x = m/M, xi is ξ = Zα, and q = ε/m, where ε is the Dirac energy of the bound state, including rest energy. The binding energy is b = m − ε = m(1 − q), and the reduced mass is μ = m/(1 + x).

The following are taken as given. To first order in x, the low-order part of the recoil shift is (m² − ε²)/2M. Replacing m by μ shifts the level by xb to first order; for 1s, the ξ⁴ term of xb is m²ξ⁴/8M = mxξ⁴/8. The nonrelativistic 1s shift is (m − μ)ξ²/2, with second-order term −mξ²x²/2. The theorems are algebraic identities between these expressions.
-/

open Real

namespace NuclearRecoilAndTheReducedMass

/-- In units of m²/M, the reduced-mass term xb minus b²/2M equals the low-order recoil shift (m² − ε²)/2M. -/
theorem low_order_recoil_eq_reduced_mass_term_minus_half_binding_sq (q : ℝ) (hq : 0 < q) :
    1 - q - (1 - q) ^ 2 / 2 = (1 - q ^ 2) / 2 := by
  ring

/-- The relative difference (m − μ)/m between the electron mass and the reduced mass equals x/(1 + x). -/
theorem relative_mass_reduction_eq_x_div_one_add_x (x : ℝ) (hx : 0 < x) :
    1 - 1 / (1 + x) = x / (1 + x) := by
  field_simp
  ring

/-- For 1s, the magnitude mξ²x²/2 of the nonrelativistic shift of second order in x, divided by the ξ⁴ term mxξ⁴/8 of the first-order reduced-mass shift, equals 4x/ξ². -/
theorem second_order_shift_to_xi_fourth_term_ratio (xi x : ℝ) (hxi : 0 < xi) (hx : 0 < x) :
    xi ^ 2 * x ^ 2 / 2 / (x * xi ^ 4 / 8) = 4 * x / xi ^ 2 := by
  field_simp
  ring

end NuclearRecoilAndTheReducedMass
